import Mathlib

/-!
# Transmission of a plane wave through a small circular hole

A plane wave in vacuum falls at right angles on an infinite, perfectly conducting sheet of zero thickness. The sheet has a circular hole of radius A, much smaller than the wavelength. Hs is the peak magnetic amplitude of the incident wave, ks its wavenumber and Zs the impedance of vacuum.

The hole is treated as a magnetic dipole of magnitude m = 8A³H/3, where the correct drive H is the tangential field 2Hs at the lit face of the closed sheet. Two premises are the power radiated behind the sheet, Zs·ks⁴·m²/(24π), and the power falling on the hole area, Zs·Hs²·πA²/2. The transmission is the first divided by the second.
-/

open Real

namespace TransmissionOfAPlaneWaveThrough

/-- If the incident amplitude Hs is wrongly taken as the drive, the dipole has magnitude 8A³Hs/3 and the transmission comes out as 16(ks·A)⁴/(27π²). -/
theorem transmission_with_incident_field_as_drive (A Hs ks Zs : ℝ) (hA : 0 < A) (hHs : 0 < Hs) (hks : 0 < ks) (hZs : 0 < Zs) :
    Zs * ks ^ 4 * (8 * A ^ 3 * Hs / 3) ^ 2 / (24 * π) / (Zs * Hs ^ 2 * π * A ^ 2 / 2) = 16 / (27 * π ^ 2) * (ks * A) ^ 4 := by
  field_simp
  ring

/-- With the closed-sheet field 2Hs as the drive, the dipole has magnitude 16A³Hs/3 and the transmission is 64(ks·A)⁴/(27π²). -/
theorem transmission_with_closed_sheet_field_as_drive (A Hs ks Zs : ℝ) (hA : 0 < A) (hHs : 0 < Hs) (hks : 0 < ks) (hZs : 0 < Zs) :
    Zs * ks ^ 4 * (16 * A ^ 3 * Hs / 3) ^ 2 / (24 * π) / (Zs * Hs ^ 2 * π * A ^ 2 / 2) = 64 / (27 * π ^ 2) * (ks * A) ^ 4 := by
  field_simp
  ring

end TransmissionOfAPlaneWaveThrough
